import Mathlib

/-!
# Etch rate and dose time in atomic layer etching of silicon

Each cycle of atomic layer etching starts with a bare silicon surface, which is chlorinated for a dose time t. The surface sites are modified at a rate proportional to the fraction still bare, with time constant b; th is the modified fraction at time t. A removal step then takes away all modified material and no unmodified silicon. All steps other than the dose take a fixed total time, during which no chlorination occurs.

In units of b, the dose time is x = t/b and the total time of the other steps is h. The etch rate is the etch per cycle divided by the full cycle time. In units of the etch per cycle of a fully modified surface divided by b, it is (1 − exp(−x))/(x + h).
-/

open Real

namespace EtchRateAndDoseTimeIn

/-- The modified fraction th = 1 − exp(−t/b) satisfies the Langmuir rate equation: its derivative with respect to the dose time t is (1 − th)/b. -/
theorem modified_fraction_satisfies_langmuir_kinetics (t b th : ℝ) (ht : 0 < t) (hb : 0 < b) (eth : th = 1 - exp ((-t) / b)) :
    deriv (fun t ↦ 1 - exp ((-t) / b)) t = (1 - th) / b := by
  subst eth
  have hder : HasDerivAt (fun t ↦ 1 - exp ((-t) / b)) _ t :=
    ((hasDerivAt_id' _).fun_neg.div_const b).exp.const_sub 1
  rw [hder.deriv]
  ring

/-- The derivative of the etch rate (1 − exp(−x))/(x + h) with respect to the dose time x, both in scaled units, is exp(−x)·(1 + x + h − exp(x))/(x + h)². -/
theorem deriv_etch_rate_wrt_dose_time (x h : ℝ) (hx : 0 < x) (hh : 0 < h) :
    deriv (fun x ↦ (1 - exp (-x)) / (x + h)) x = exp (-x) * (1 + x + h - exp x) / (x + h) ^ 2 := by
  have hder : HasDerivAt (fun x ↦ (1 - exp (-x)) / (x + h)) _ x :=
    ((hasDerivAt_id' _).fun_neg.exp.const_sub 1).fun_div ((hasDerivAt_id' _).add_const h) (by positivity)
  rw [hder.deriv]
  simp only [Real.exp_add, Real.exp_sub, Real.exp_neg]
  field_simp
  ring

end EtchRateAndDoseTimeIn
